import Mathlib

/-!
# Energy defect of summed binary impulses: small-angle and midway identities

An ion (mass Ma, speed u, energy Es = Ma·u²/2) passes two free, resting atoms (mass Mb each); fs = Mb/(Ma+Mb). Both encounters are solved as classical elastic collisions from the same initial state, and the momentum transfers q₁, q₂ are added. The following relations are premises. Total kinetic energy changes by the defect ΔE = q₁·q₂/Ma. The repulsive potential at ion–atom distance r is Cs/r²; bs and ds are the impact parameters for the two atoms. A centre-of-mass deflection θ gives the transverse impulse fs·Ma·u·sin θ; for small deflections at impact parameter bs, sin θ ≈ θ ≈ (π/2)·Cs/(fs·Es·bs²). When the ion passes midway between the atoms, perpendicular to the line joining them, both collisions have the centre-of-mass deflection ta, and ΔE = −4·fs²·Es·cos(ta)·(1−cos(ta)).
-/

open Real

namespace EnergyDefectOfSummedBinaryImpulses

/-- The small-angle transverse impulse, fs·Ma·u times the deflection (π/2)·Cs/(fs·Es·bs²), equals π·Cs/(u·bs²). -/
theorem small_angle_transverse_impulse (Ma Mb u Cs bs Es fs : ℝ) (hMa : 0 < Ma) (hMb : 0 < Mb) (hu : 0 < u) (hCs : 0 < Cs)
    (hbs : 0 < bs) (eEs : Es = Ma * u ^ 2 / 2) (efs : fs = Mb / (Ma + Mb)) :
    fs * Ma * u * (π / 2) * Cs / (fs * Es * bs ^ 2) = π * Cs / (u * bs ^ 2) := by
  subst efs eEs
  field_simp

/-- The product of the small-angle transverse impulses at impact parameters bs and ds, divided by the ion mass, equals π²·Cs²/(2·Es·bs²·ds²). -/
theorem transverse_impulse_product_over_ion_mass (Ma u Cs bs ds Es : ℝ) (hMa : 0 < Ma) (hu : 0 < u) (hCs : 0 < Cs) (hbs : 0 < bs)
    (hds : 0 < ds) (eEs : Es = Ma * u ^ 2 / 2) :
    π * Cs / (u * bs ^ 2) * (π * Cs / (u * ds ^ 2)) / Ma = π ^ 2 * Cs ^ 2 / (2 * Es * bs ^ 2 * ds ^ 2) := by
  subst eEs
  ring

/-- For a positive deflection ta, the angular factor cos(ta)·(1 − cos(ta)) of the midway energy defect equals 1/4 − (cos(ta) − 1/2)². -/
theorem midway_angular_factor_completed_square (ta : ℝ) (hta : 0 < ta) :
    cos ta * (1 - cos ta) = 1 / 4 - (cos ta - 1 / 2) ^ 2 := by
  ring

end EnergyDefectOfSummedBinaryImpulses
